import Mathlib

/-!
# Boost capacitor for a negative-bitline write

To write a 0 into an SRAM cell, a bitline is pushed below ground by a boost capacitor of capacitance b. The bitline and the capacitor plate joined to it form an island, whose capacitance to its surroundings is g. The other end of the capacitor is driven from the supply voltage U down to ground. Before this step the island floats at potential a; q is the charge that then flows into it. No other charge enters or leaves. All potentials are measured from ground, the capacitances do not depend on voltage, and the surroundings keep fixed potentials, so their constant contribution to the island's charge cancels and is left out of the balance. For a start at ground without inflowing charge, the bitline settles at a depth U·b/(b + g) below ground.
-/

open Real

namespace BoostCapacitorForANegativeBitline

/-- The derivative of the settled bitline depth U·b/(b + g) with respect to the boost capacitance b, at fixed g and U, is U·g/(b + g)². -/
theorem deriv_bitline_depth_wrt_boost_capacitance (b g U : ℝ) (hb : 0 < b) (hg : 0 < g) (hU : 0 < U) :
    deriv (fun b ↦ U * b / (b + g)) b = U * g / (b + g) ^ 2 := by
  have hder : HasDerivAt (fun b ↦ U * b / (b + g)) _ b :=
    ((hasDerivAt_id' _).const_mul U).fun_div ((hasDerivAt_id' _).add_const g) (by positivity)
  rw [hder.deriv]
  ring

/-- The island potential a − U·b/(b + g) + q/(b + g) satisfies the charge balance: multiplied by the total capacitance g + b, it equals the starting charge g·a + b·(a − U) plus the inflowing charge q. -/
theorem settled_potential_satisfies_charge_balance (b g U a q : ℝ) (hb : 0 < b) (hg : 0 < g) (hU : 0 < U) (ha : 0 < a) (hq : 0 < q) :
    (g + b) * (a - U * b / (b + g) + q / (b + g)) = g * a + b * (a - U) + q := by
  field_simp
  ring

end BoostCapacitorForANegativeBitline
